import Mathlib

/-!
# Two-step electron capture through an excited state

A defect in state D captures a conduction electron into an excited state X. From X it either relaxes to the ground state, which completes the capture, or re-emits the electron to the band. The electrons are nondegenerate and in thermal equilibrium within the band.

c1 is the coefficient of capture from D into X, nn the effective density of states of the band, and gg the degeneracy of X divided by that of D. x is the depth of the level of X below the band edge, and y the chemical potential measured from the band edge, both divided by kT.

With k_d the relaxation rate, c2 = gg·k_d·exp(x)/nn. The effective capture coefficient is 1/(1/c1 + 1/c2) in the stationary state. fa and fb are the factors by which a change multiplies c1 and c2.
-/

open Real

namespace TwoStepElectronCaptureThroughAn

/-- With the re-emission rate c1·nn·exp(−x)/gg and the equilibrium populations of the band, D and X, capture into X and re-emission from X are equally fast. Both sides are rates per defect in D. -/
theorem capture_balances_reemission_in_equilibrium (c1 x gg nn y : ℝ) (hc1 : 0 < c1) (hx : 0 < x) (hgg : 0 < gg) (hnn : 0 < nn) :
    c1 * nn * exp y = c1 * nn * exp (-x) / gg * gg * exp (y + x) := by
  simp only [Real.exp_add, Real.exp_sub, Real.exp_neg]
  field_simp

/-- If c1 is multiplied by fa and c2 by fb, the effective capture coefficient is multiplied by 1/(P/fa + (1 − P)/fb). Here P = c2/(c1 + c2) is the probability, before the change, that an electron in X completes the capture. -/
theorem effective_coefficient_change_factor (c1 c2 fa fb : ℝ) (hc1 : 0 < c1) (hc2 : 0 < c2) (hfa : 0 < fa) (hfb : 0 < fb) :
    (1 / c1 + 1 / c2) / (1 / (fa * c1) + 1 / (fb * c2)) = 1 / (c2 / (c1 + c2) / fa + c1 / (c1 + c2) / fb) := by
  field_simp
  ring

end TwoStepElectronCaptureThroughAn
